import Mathlib

/-!
# Contact resistance and apparent mobility in a thin-film transistor

An n-type thin-film transistor has channel width Wg, length Lg, gate capacitance per area Cg and constant mobility mob; k = Wg·Cg·mob/Lg. The current is pure drift, without gate leakage, and the sheet charge is linear in the local gate-to-channel voltage. Vd is the drain–source terminal voltage and u = V_G − V_T − Vd/2, with gate voltage V_G and constant threshold V_T. The total contact resistance Rt is split equally between source and drain. Without pinch-off, the current is cur = k·u·Vd/(1 + k·Rt·u), taken here as given. The transconductance g_m is the current's derivative with respect to u at fixed Vd. cur2 is the current with Rt replaced by the gate-dependent resistance R0 + cc/u (R0, cc constant). Then kapp = k/(1 + k·cc) is the apparent prefactor, read from the slope √(kapp·Vd) of cur2/√g_m against V_G.
-/

open Real

namespace ContactResistanceAndApparentMobilityIn

/-- The current cur = k·u·Vd/(1 + k·Rt·u) equals k·u times the voltage Vd − Rt·cur that is left across the channel after the drop at the contacts. -/
theorem current_satisfies_channel_equation_with_contact_drop (k Vd u Rt cur : ℝ) (hk : 0 < k) (hVd : 0 < Vd) (hu : 0 < u) (hRt : 0 < Rt)
    (ecur : cur = k * u * Vd / (1 + k * Rt * u)) :
    cur = k * u * (Vd - Rt * cur) := by
  subst ecur
  field_simp
  ring

/-- For a constant contact resistance Rt, the transconductance is k·Vd/(1 + k·Rt·u)². -/
theorem transconductance_with_constant_contact_resistance (k Vd u Rt : ℝ) (hk : 0 < k) (hVd : 0 < Vd) (hu : 0 < u) (hRt : 0 < Rt) :
    deriv (fun u ↦ k * u * Vd / (1 + k * Rt * u)) u = k * Vd / (1 + k * Rt * u) ^ 2 := by
  have hder : HasDerivAt (fun u ↦ k * u * Vd / (1 + k * Rt * u)) _ u :=
    (((hasDerivAt_id' _).const_mul k).mul_const Vd).fun_div (((hasDerivAt_id' _).const_mul (k * Rt)).const_add 1) (by positivity)
  rw [hder.deriv]
  ring

/-- For constant Rt, the transconductance divided by k·Vd, its value without contact resistance, equals (1 − cur·Rt/Vd)², the square of the fraction of Vd that falls across the channel. -/
theorem transconductance_ratio_eq_squared_channel_voltage_fraction (k Vd u Rt cur : ℝ) (hk : 0 < k) (hVd : 0 < Vd) (hu : 0 < u) (hRt : 0 < Rt)
    (ecur : cur = k * u * Vd / (1 + k * Rt * u)) :
    deriv (fun u ↦ k * u * Vd / (1 + k * Rt * u)) u / (k * Vd) = (1 - cur * Rt / Vd) ^ 2 := by
  subst ecur
  have hder : HasDerivAt (fun u ↦ k * u * Vd / (1 + k * Rt * u)) _ u :=
    (((hasDerivAt_id' _).const_mul k).mul_const Vd).fun_div (((hasDerivAt_id' _).const_mul (k * Rt)).const_add 1) (by positivity)
  rw [hder.deriv]
  field_simp
  ring

/-- For the contact resistance R0 + cc/u, the total resistance Vd/cur2 minus the apparent channel resistance (1 + k·cc)/(k·u) equals the constant part R0 alone. -/
theorem extracted_resistance_eq_constant_part (k Vd u cc R0 cur2 : ℝ) (hk : 0 < k) (hVd : 0 < Vd) (hu : 0 < u) (hcc : 0 < cc)
    (hR0 : 0 < R0) (ecur2 : cur2 = k * u * Vd / (1 + k * (R0 + cc / u) * u)) :
    Vd / cur2 - (1 + k * cc) / (k * u) = R0 := by
  subst ecur2
  field_simp
  ring

/-- The true prefactor follows from the apparent prefactor kapp = k/(1 + k·cc) and the contact coefficient cc as k = kapp/(1 − kapp·cc). -/
theorem true_prefactor_from_apparent_prefactor (k cc kapp : ℝ) (hk : 0 < k) (hcc : 0 < cc) (hne : 1 - kapp * cc ≠ 0)
    (ekapp : kapp = k / (1 + k * cc)) :
    kapp / (1 - kapp * cc) = k := by
  subst ekapp
  field_simp
  ring

/-- The inverse apparent mobility (1 + k·cc)/mob, with k = Wg·Cg·mob/Lg, equals the inverse true mobility 1/mob plus the term Wg·Cg·cc/Lg. -/
theorem inverse_apparent_mobility_linear_in_inverse_length (cc mob Wg Lg Cg : ℝ) (hcc : 0 < cc) (hmob : 0 < mob) (hWg : 0 < Wg) (hLg : 0 < Lg)
    (hCg : 0 < Cg) :
    (1 + Wg * Cg * mob / Lg * cc) / mob = 1 / mob + Wg * Cg * cc / Lg := by
  field_simp

end ContactResistanceAndApparentMobilityIn
